import Mathlib

/-!
# Atom balances and Gibbs energy identities for testing the Cu–TaN tie line

Cu on a TaN barrier is modelled as a closed system of fixed-composition phases at fixed temperature and standard pressure. Molar formation Gibbs energies g vanish for Cu, Ta and N₂; y0, y2, y3, y4 are those of TaN, Ta₂N, Ta₃N₅, Cu₃N. From Cu and nz moles of TaN, n1, n2, n3, n4 moles of Ta, Ta₂N, Ta₃N₅, Cu₃N form, along with N₂. For a phase with b Ta and c N atoms per formula unit, define d = c − b and, for d ≠ 0, λ = (g − b·g(TaN))/d. mm is an arbitrary molar energy.

A tantalum-rich phase P (d = −sP < 0) and a nitrogen-rich phase Q (d = sQ > 0) have bP and bQ Ta atoms per formula unit and formation energies gP and gQ; gB is g(TaN).
-/

open Real

namespace AtomBalancesAndGibbsEnergyIdentities

/-- An assembly with n1, n2, n3, n4 moles of Ta, Ta₂N, Ta₃N₅, Cu₃N, the remaining nz − n1 − 2·n2 − 3·n3 moles of TaN and (n1 + n2 − 2·n3 − n4)/2 moles of N₂ contains the initial nz moles of nitrogen atoms. -/
theorem assembly_conserves_nitrogen (n1 n2 n3 n4 nz : ℝ) (hn1 : 0 < n1) (hn2 : 0 < n2) (hn3 : 0 < n3) (hn4 : 0 < n4)
    (hnz : 0 < nz) :
    nz - n1 - 2 * n2 - 3 * n3 + n2 + 5 * n3 + n4 + 2 * ((n1 + n2 - 2 * n3 - n4) / 2) = nz := by
  ring

/-- With the amounts of TaN and N₂ fixed by tantalum and nitrogen conservation, the Gibbs energy of the assembly minus that of the initial Cu + TaN equals the sum of amount × d × (λ − mm) over Ta, Ta₂N, Ta₃N₅, Cu₃N and N₂, for any mm. -/
theorem gibbs_change_as_sum_over_phases_off_tie_line (n1 n2 n3 n4 nz y0 y2 y3 y4 mm : ℝ) (hn1 : 0 < n1) (hn2 : 0 < n2) (hn3 : 0 < n3)
    (hn4 : 0 < n4) (hnz : 0 < nz) :
    (nz - n1 - 2 * n2 - 3 * n3) * y0 + n2 * y2 + n3 * y3 + n4 * y4 - nz * y0 = (-n1) * (y0 - mm) - n2 * (2 * y0 - y2 - mm) + 2 * n3 * ((y3 - 3 * y0) / 2 - mm) + n4 * (y4 - mm) + 2 * ((n1 + n2 - 2 * n3 - n4) / 2) * (0 - mm) := by
  ring

/-- Nitrogen balances in the reaction that turns bP/sP + bQ/sQ moles of TaN, plus any Cu needed, into 1/sP moles of P and 1/sQ moles of Q. Here P and Q have bP − sP and bQ + sQ nitrogen atoms per formula unit. -/
theorem pair_reaction_balances_nitrogen (bP bQ sP sQ : ℝ) (hbP : 0 < bP) (hbQ : 0 < bQ) (hsP : 0 < sP) (hsQ : 0 < sQ) :
    (bP - sP) / sP + (bQ + sQ) / sQ = bP / sP + bQ / sQ := by
  field_simp
  ring

/-- The Gibbs energy of the reaction that turns bP/sP + bQ/sQ moles of TaN, plus any Cu needed, into 1/sP moles of P and 1/sQ moles of Q equals λ of Q minus λ of P. -/
theorem pair_reaction_gibbs_energy_eq_lambda_difference (bP bQ sP sQ gP gQ gB : ℝ) (hbP : 0 < bP) (hbQ : 0 < bQ) (hsP : 0 < sP) (hsQ : 0 < sQ)
    (hne : -sP ≠ 0) :
    gP / sP + gQ / sQ - (bP / sP + bQ / sQ) * gB = (gQ - bQ * gB) / sQ - (gP - bP * gB) / (-sP) := by
  ring

end AtomBalancesAndGibbsEnergyIdentities
